import Mathlib

/-!
# Oxide thickness on silicon under plasma oxidation with constant oxide removal

During a gate overetch, a plasma oxidises silicon through an existing oxide and also removes oxide. The premises are that, under an oxide of thickness x, new oxide forms at the rate Rs·exp(−x/bs), and that oxide is removed at the constant rate ks, both as thickness per unit time. Hence dx/dts = Rs·exp(−x/bs) − ks. Here Rs is the rate prefactor, bs the attenuation length, ts the overetch time and xs the initial oxide thickness, all positive. R0s = Rs·exp(−xs/bs) is the initial oxidation rate. The substitution w = exp((x − xs)/bs) turns the thickness balance into the linear equation dw/dts = (R0s − ks·w)/bs, with w = 1 at time zero. The theorems verify that ws = R0s/ks + (1 − R0s/ks)·exp(−ks·ts/bs) satisfies this equation and this initial condition.
-/

open Real

namespace OxideThicknessOnSiliconUnderPlasma

/-- The expression ws = R0s/ks + (1 − R0s/ks)·exp(−ks·ts/bs) for the transformed oxide thickness has derivative (R0s − ks·ws)/bs with respect to the overetch time ts. -/
theorem transformed_thickness_solves_linear_balance (Rs bs ks ts xs R0s ws : ℝ) (hRs : 0 < Rs) (hbs : 0 < bs) (hks : 0 < ks) (hts : 0 < ts)
    (hxs : 0 < xs) (eR0s : R0s = Rs * exp ((-xs) / bs))
    (ews : ws = R0s / ks + (1 - R0s / ks) * exp ((-ks) * ts / bs)) :
    deriv (fun ts ↦ Rs * exp ((-xs) / bs) / ks + (1 - Rs * exp ((-xs) / bs) / ks) * exp ((-ks) * ts / bs)) ts = (R0s - ks * ws) / bs := by
  subst ews eR0s
  have hder : HasDerivAt (fun ts ↦ Rs * exp ((-xs) / bs) / ks + (1 - Rs * exp ((-xs) / bs) / ks) * exp ((-ks) * ts / bs)) _ ts :=
    ((((hasDerivAt_id' _).const_mul (-ks)).div_const bs).exp.const_mul (1 - Rs * exp ((-xs) / bs) / ks)).const_add (Rs * exp ((-xs) / bs) / ks)
  rw [hder.deriv]
  field_simp
  ring

/-- At overetch time zero, the expression for the transformed oxide thickness equals 1. -/
theorem transformed_thickness_starts_at_one (Rs bs ks xs : ℝ) (hRs : 0 < Rs) (hbs : 0 < bs) (hks : 0 < ks) (hxs : 0 < xs) :
    Rs * exp ((-xs) / bs) / ks + (1 - Rs * exp ((-xs) / bs) / ks) * exp ((-ks) * 0 / bs) = 1 := by
  norm_num

end OxideThicknessOnSiliconUnderPlasma
